import Mathlib

/-!
# A frequency-dependent kernel for a single and a double excitation: a model of the ¹D pair of beryllium

Two ¹D states of beryllium, at energies xa < xb above the ground state, are modelled as mixtures of the single excitation 2s3d and the double excitation 2p². The squared amplitude of 2p² in the lower state is p. Only 2s3d has a transition density, and only resonant terms are kept.

With the common spatial factor removed, the interacting response at energy x = ħω is gint = (1−p)/(x−xa) + p/(x−xb). The Kohn–Sham response is gks = 1/(x−xq), where xq is the Kohn–Sham 2s→3d transition energy. The mean energies of 2s3d and 2p² are xm = (1−p)·xa + p·xb and xd = p·xa + (1−p)·xb, and kc = p(1−p)(xa−xb)² is their squared Hamiltonian coupling. The kernel ker is twice the diagonal matrix element of the Hartree-exchange-correlation kernel for the orbital product φ(2s)·φ(3d); f0 is a static replacement for ker. Denominators are assumed nonzero.
-/

open Real

namespace AFrequencyDependentKernelForA

/-- The two-pole interacting response equals (x − xd)/((x − xa)(x − xb)), whose numerator vanishes at the mean energy xd of the double excitation. -/
theorem interacting_response_over_common_denominator (x xa xb p gint xd : ℝ) (hx : 0 < x) (hxa : 0 < xa) (hxb : 0 < xb) (hp : 0 < p)
    (hne : x - xa ≠ 0) (hne1 : x - xb ≠ 0) (hne2 : (x - xa) * (x - xb) ≠ 0)
    (egint : gint = (1 - p) / (x - xa) + p / (x - xb)) (exd : xd = p * xa + (1 - p) * xb) :
    gint = (x - xd) / ((x - xa) * (x - xb)) := by
  subst exd egint
  field_simp
  ring

/-- The mean energies of the two configurations add up to the sum of the two excitation energies. -/
theorem mean_energies_sum_eq_excitation_energies_sum (xa xb p xd xm : ℝ) (hxa : 0 < xa) (hxb : 0 < xb) (hp : 0 < p)
    (exd : xd = p * xa + (1 - p) * xb) (exm : xm = (1 - p) * xa + p * xb) :
    xm + xd = xa + xb := by
  subst exm exd
  ring

/-- The product of the mean energies of the two configurations equals the product of the excitation energies plus the squared coupling kc. -/
theorem mean_energies_product_eq_excitation_product_add_coupling_sq (xa xb p kc xd xm : ℝ) (hxa : 0 < xa) (hxb : 0 < xb) (hp : 0 < p)
    (ekc : kc = p * (1 - p) * (xa - xb) ^ 2) (exd : xd = p * xa + (1 - p) * xb)
    (exm : xm = (1 - p) * xa + p * xb) :
    xm * xd = xa * xb + kc := by
  subst exm exd ekc
  ring

/-- The denominator (x − xa)(x − xb) of the interacting response equals (x − xm)(x − xd) minus the squared coupling kc. -/
theorem response_denominator_in_mean_energies (x xa xb p kc xd xm : ℝ) (hx : 0 < x) (hxa : 0 < xa) (hxb : 0 < xb) (hp : 0 < p)
    (ekc : kc = p * (1 - p) * (xa - xb) ^ 2) (exd : xd = p * xa + (1 - p) * xb)
    (exm : xm = (1 - p) * xa + p * xb) :
    (x - xa) * (x - xb) = (x - xm) * (x - xd) - kc := by
  subst exm exd ekc
  ring

/-- With the kernel ker = xm − xq + kc/(x − xd), the one-pole Kohn–Sham response and the two-pole interacting response satisfy the Dyson equation gks + gks·ker·gint = gint, for x different from xa, xb, xq and xd. -/
theorem single_pole_kernel_satisfies_dyson_equation (x xa xb xq p gint gks kc xd xm ker : ℝ) (hx : 0 < x) (hxa : 0 < xa) (hxb : 0 < xb)
    (hxq : 0 < xq) (hp : 0 < p) (hne : x - xa ≠ 0) (hne1 : x - xb ≠ 0) (hne2 : x - xq ≠ 0)
    (hne3 : x - xd ≠ 0) (egint : gint = (1 - p) / (x - xa) + p / (x - xb))
    (egks : gks = 1 / (x - xq)) (ekc : kc = p * (1 - p) * (xa - xb) ^ 2)
    (exd : xd = p * xa + (1 - p) * xb) (exm : xm = (1 - p) * xa + p * xb)
    (eker : ker = xm - xq + kc / (x - xd)) :
    gks + gks * ker * gint = gint := by
  subst eker exm exd ekc egks egint
  field_simp
  ring

/-- Away from its pole at xd, the kernel xm − xq + kc/(x − xd) has the derivative −kc/(x − xd)² with respect to the energy x. -/
theorem kernel_energy_derivative (x xa xb xq p kc xd : ℝ) (hx : 0 < x) (hxa : 0 < xa) (hxb : 0 < xb) (hxq : 0 < xq)
    (hp : 0 < p) (hne : x - (p * xa + (1 - p) * xb) ≠ 0) (hne1 : (x - xd) ^ 2 ≠ 0)
    (ekc : kc = p * (1 - p) * (xa - xb) ^ 2) (exd : xd = p * xa + (1 - p) * xb) :
    deriv (fun x ↦ (1 - p) * xa + p * xb - xq + p * (1 - p) * (xa - xb) ^ 2 / (x - (p * xa + (1 - p) * xb))) x = (-kc) / (x - xd) ^ 2 := by
  subst exd ekc
  have hder : HasDerivAt (fun x ↦ (1 - p) * xa + p * xb - xq + p * (1 - p) * (xa - xb) ^ 2 / (x - (p * xa + (1 - p) * xb))) _ x :=
    ((hasDerivAt_const _ (p * (1 - p) * (xa - xb) ^ 2)).fun_div ((hasDerivAt_id' _).sub_const (p * xa + (1 - p) * xb)) hne).const_add ((1 - p) * xa + p * xb - xq)
  rw [hder.deriv]
  ring

/-- At the lower excitation energy x = xa, the factor 1/(1 − d(ker)/dx) equals 1 − p, the weight of that pole in the interacting response. -/
theorem lower_excitation_weight_from_kernel_slope (xa xb xq p : ℝ) (hxa : 0 < xa) (hxb : 0 < xb) (hxq : 0 < xq) (hp : 0 < p)
    (hne : 1 - deriv (fun x ↦ (1 - p) * xa + p * xb - xq + p * (1 - p) * (xa - xb) ^ 2 / (x - (p * xa + (1 - p) * xb))) xa ≠ 0)
    (hne1 : xa - (p * xa + (1 - p) * xb) ≠ 0) :
    1 / (1 - deriv (fun x ↦ (1 - p) * xa + p * xb - xq + p * (1 - p) * (xa - xb) ^ 2 / (x - (p * xa + (1 - p) * xb))) xa) = 1 - p := by
  have hder : HasDerivAt (fun x ↦ (1 - p) * xa + p * xb - xq + p * (1 - p) * (xa - xb) ^ 2 / (x - (p * xa + (1 - p) * xb))) _ xa :=
    ((hasDerivAt_const _ (p * (1 - p) * (xa - xb) ^ 2)).fun_div ((hasDerivAt_id' _).sub_const (p * xa + (1 - p) * xb)) (by positivity)).const_add ((1 - p) * xa + p * xb - xq)
  rw [hder.deriv]
  grind

/-- At the upper excitation energy x = xb, the factor 1/(1 − d(ker)/dx) equals p, the weight of that pole in the interacting response. -/
theorem upper_excitation_weight_from_kernel_slope (xa xb xq p : ℝ) (hxa : 0 < xa) (hxb : 0 < xb) (hxq : 0 < xq) (hp : 0 < p)
    (hne : 1 - deriv (fun x ↦ (1 - p) * xa + p * xb - xq + p * (1 - p) * (xa - xb) ^ 2 / (x - (p * xa + (1 - p) * xb))) xb ≠ 0)
    (hne1 : xb - (p * xa + (1 - p) * xb) ≠ 0) :
    1 / (1 - deriv (fun x ↦ (1 - p) * xa + p * xb - xq + p * (1 - p) * (xa - xb) ^ 2 / (x - (p * xa + (1 - p) * xb))) xb) = p := by
  have hder : HasDerivAt (fun x ↦ (1 - p) * xa + p * xb - xq + p * (1 - p) * (xa - xb) ^ 2 / (x - (p * xa + (1 - p) * xb))) _ xb :=
    ((hasDerivAt_const _ (p * (1 - p) * (xa - xb) ^ 2)).fun_div ((hasDerivAt_id' _).sub_const (p * xa + (1 - p) * xb)) (by positivity)).const_add ((1 - p) * xa + p * xb - xq)
  rw [hder.deriv]
  grind

/-- For a positive constant kernel f0, the Dyson response gks/(1 − gks·f0) equals 1/(x − xq − f0), a single pole of weight 1 at xq + f0. -/
theorem static_kernel_gives_single_shifted_pole (x xq f0 gks : ℝ) (hx : 0 < x) (hxq : 0 < xq) (hf0 : 0 < f0) (hne : x - xq ≠ 0)
    (hne1 : 1 - gks * f0 ≠ 0) (hne2 : x - xq - f0 ≠ 0) (egks : gks = 1 / (x - xq)) :
    gks / (1 - gks * f0) = 1 / (x - xq - f0) := by
  subst egks
  field_simp

end AFrequencyDependentKernelForA
